import Mathlib

/-!
# Image charges and charging energy of a metal dot above a conducting plane

A conducting sphere (the dot) of radius Rs is centred at height hs above a grounded conducting plane, in a dielectric of permittivity es (SI units). Its potential is built from image charges. For reflection in the sphere, ds is a charge's distance from the centre and th the central angle between this charge and a surface point. For reflection in the plane, a charge qs lies on the axis at height zs; rho and zc are the field point's radial distance and height. In the distant-plane expansion, qs is instead the elementary charge. With n excess electrons the dot has energy E(n) = n²·Es + n·Dl. Here Es is the charging energy (elementary charge squared over twice the dot–plane capacitance) and Dl the constant non-electrostatic energy of moving one electron from plane to dot.
-/

open Real

namespace ImageChargesAndChargingEnergyOf

/-- For a point on the sphere at any angle th, the squared distance to the image point, at Rs²/ds from the centre on the ray to the charge, is (Rs/ds)² times the squared distance to the charge. Both squared distances are written by the law of cosines. -/
theorem sphere_image_squared_distance_ratio (Rs ds th : ℝ) (hRs : 0 < Rs) (hds : 0 < ds) :
    Rs ^ 2 + (Rs ^ 2 / ds) ^ 2 - 2 * Rs * (Rs ^ 2 / ds) * cos th = (Rs / ds) ^ 2 * (Rs ^ 2 + ds ^ 2 - 2 * Rs * ds * cos th) := by
  field_simp
  ring

/-- For the potential of a charge qs at height zs and its mirror charge −qs at −zs, the surface charge density on the plane, −es times the derivative with respect to zc at zc = 0, equals −qs·zs/(2π(rho² + zs²)^(3/2)). -/
theorem plane_surface_charge_density_of_mirror_pair (rho zs qs es : ℝ) (hrho : 0 < rho) (hzs : 0 < zs) (hqs : 0 < qs) (hes : 0 < es)
    (hne : √(rho ^ 2 + (0 - zs) ^ 2) ≠ 0) (hne1 : √(rho ^ 2 + (0 + zs) ^ 2) ≠ 0) :
    (-es) * deriv (fun zc ↦ qs / (4 * π * es) * (1 / √(rho ^ 2 + (zc - zs) ^ 2) - 1 / √(rho ^ 2 + (zc + zs) ^ 2))) 0 = (-qs) * zs / (2 * π * (√(rho ^ 2 + zs ^ 2)) ^ 3) := by
  have hder : HasDerivAt (fun zc ↦ qs / (4 * π * es) * (1 / √(rho ^ 2 + (zc - zs) ^ 2) - 1 / √(rho ^ 2 + (zc + zs) ^ 2))) _ 0 :=
    (((hasDerivAt_const _ 1).fun_div (((((hasDerivAt_id' _).sub_const zs).fun_pow 2).const_add (rho ^ 2)).sqrt (by positivity)) (by positivity)).fun_sub ((hasDerivAt_const _ 1).fun_div (((((hasDerivAt_id' _).add_const zs).fun_pow 2).const_add (rho ^ 2)).sqrt (by positivity)) (by positivity))).const_mul (qs / (4 * π * es))
  rw [hder.deriv]
  field_simp
  ring

/-- The energy E(n) − E(n − 1) needed to add the nth electron to the dot equals Dl + (2n − 1)·Es. -/
theorem addition_energy_of_nth_electron (Es Dl n : ℝ) (hEs : 0 < Es) (hn : 0 < n) :
    n ^ 2 * Es + n * Dl - ((n - 1) ^ 2 * Es + (n - 1) * Dl) = Dl + (2 * n - 1) * Es := by
  ring

/-- The spacing of successive addition energies, E(n + 1) − 2E(n) + E(n − 1), equals 2·Es, independent of n and Dl. -/
theorem addition_energy_spacing_eq_twice_charging_energy (Es Dl n : ℝ) (hEs : 0 < Es) (hn : 0 < n) :
    (n + 1) ^ 2 * Es + (n + 1) * Dl - 2 * (n ^ 2 * Es + n * Dl) + ((n - 1) ^ 2 * Es + (n - 1) * Dl) = 2 * Es := by
  ring

/-- With the isolated sphere's charging energy E₀ = qs²/(8π·es·Rs) and x = Rs/(2·hs), the truncated distant-plane expression E₀(1 − x − x⁴) equals E₀ − qs²/(16π·es·hs) − qs²·Rs³/(128π·es·hs⁴). -/
theorem truncated_distant_plane_charging_energy_multiplied_out (Rs qs es hs : ℝ) (hRs : 0 < Rs) (hqs : 0 < qs) (hes : 0 < es) (hhs : 0 < hs) :
    qs ^ 2 / (8 * π * es * Rs) * (1 - Rs / (2 * hs) - (Rs / (2 * hs)) ^ 4) = qs ^ 2 / (8 * π * es * Rs) - qs ^ 2 / (16 * π * es * hs) - qs ^ 2 * Rs ^ 3 / (128 * π * es * hs ^ 4) := by
  field_simp
  ring

end ImageChargesAndChargingEnergyOf
